import Mathlib

/-!
# Bond order, charge transfer and bond energy of a heteronuclear s-valent dimer

Atoms A and B each contribute one electron and one s orbital. The orbitals are orthonormal, with fixed levels E_A, E_B and bond integral h < 0. Both electrons are independent and occupy the lower molecular level.

Here tb = −h = |h|, dl = E_A − E_B, and Ws = √(tb² + dl²/4) is half the splitting of the molecular levels. The bond order Th = 1/√(1 + (dl/(2·tb))²) and the number of electrons moved from A to B, qs = dl/(2·Ws), are taken as given. The covalent bond energy is U = −2·tb·Th.

For stretching, y = (R − R₀)/λ, with separation R, equilibrium separation R₀ and decay length λ. Then tb and Ws are values at R₀, while ty = tb·exp(−y) and Wy are their counterparts at R. With an assumed pair repulsion ty²/Ws, the energy relative to the neutral atoms is ty²/Ws − 2·Wy.
-/

open Real

namespace BondOrderChargeTransferAndBond

/-- The squares of the charge transfer qs and the bond order Th add up to 1. -/
theorem charge_transfer_sq_add_bond_order_sq_eq_one (tb dl Th Ws qs : ℝ) (htb : 0 < tb) (hne : √(1 + (dl / (2 * tb)) ^ 2) ≠ 0)
    (hne1 : 2 * Ws ≠ 0) (eTh : Th = 1 / √(1 + (dl / (2 * tb)) ^ 2))
    (eWs : Ws = √(tb ^ 2 + dl ^ 2 / 4)) (eqs : qs = dl / (2 * Ws)) :
    qs ^ 2 + Th ^ 2 = 1 := by
  subst eqs eWs eTh
  grind

/-- The change of on-site energy due to charge transfer, −qs·dl, equals minus the level splitting 2·Ws times qs². -/
theorem transfer_energy_eq_neg_splitting_mul_charge_transfer_sq (tb dl Ws qs : ℝ) (htb : 0 < tb) (hne : 2 * Ws ≠ 0) (eWs : Ws = √(tb ^ 2 + dl ^ 2 / 4))
    (eqs : qs = dl / (2 * Ws)) :
    (-qs) * dl = (-2) * Ws * qs ^ 2 := by
  subst eqs eWs
  field_simp

/-- At fixed level mismatch dl, the derivative of the covalent bond energy U with respect to the bond integral h = −tb, including the variation of the bond order, is 2·Th·(1 + qs²). -/
theorem deriv_covalent_bond_energy_wrt_bond_integral (tb dl Th Ws qs : ℝ) (htb : 0 < tb) (hne : √(1 + (dl / (2 * tb)) ^ 2) ≠ 0)
    (hne1 : 2 * Ws ≠ 0) (eTh : Th = 1 / √(1 + (dl / (2 * tb)) ^ 2))
    (eWs : Ws = √(tb ^ 2 + dl ^ 2 / 4)) (eqs : qs = dl / (2 * Ws)) :
    -deriv (fun tb ↦ (-2) * tb * (1 / √(1 + (dl / (2 * tb)) ^ 2))) tb = 2 * Th * (1 + qs ^ 2) := by
  subst eqs eWs eTh
  have hder : HasDerivAt (fun tb ↦ (-2) * tb * (1 / √(1 + (dl / (2 * tb)) ^ 2))) _ tb :=
    ((hasDerivAt_id' _).const_mul (-2)).fun_mul ((hasDerivAt_const _ 1).fun_div (((((hasDerivAt_const _ dl).fun_div ((hasDerivAt_id' _).const_mul 2) (by positivity)).fun_pow 2).const_add 1).sqrt (by positivity)) hne)
  rw [hder.deriv]
  grind

/-- For an exponentially decaying bond integral and fixed level mismatch, the derivative of the energy ty²/Ws − 2·Wy with respect to the reduced stretch y is −2·ty²·(1/Ws − 1/Wy). -/
theorem deriv_binding_energy_wrt_reduced_stretch (tb dl y Ws ty Wy : ℝ) (htb : 0 < tb) (hne : √(tb ^ 2 + dl ^ 2 / 4) ≠ 0) (hne1 : Ws ≠ 0)
    (hne2 : Wy ≠ 0) (eWs : Ws = √(tb ^ 2 + dl ^ 2 / 4)) (ety : ty = tb * exp (-y))
    (eWy : Wy = √(ty ^ 2 + dl ^ 2 / 4)) :
    deriv (fun y ↦ (tb * exp (-y)) ^ 2 / √(tb ^ 2 + dl ^ 2 / 4) - 2 * √((tb * exp (-y)) ^ 2 + dl ^ 2 / 4)) y = (-2) * ty ^ 2 * (1 / Ws - 1 / Wy) := by
  subst eWy ety eWs
  have hder : HasDerivAt (fun y ↦ (tb * exp (-y)) ^ 2 / √(tb ^ 2 + dl ^ 2 / 4) - 2 * √((tb * exp (-y)) ^ 2 + dl ^ 2 / 4)) _ y :=
    ((((hasDerivAt_id' _).fun_neg.exp.const_mul tb).fun_pow 2).div_const (√(tb ^ 2 + dl ^ 2 / 4))).fun_sub ((((((hasDerivAt_id' _).fun_neg.exp.const_mul tb).fun_pow 2).add_const (dl ^ 2 / 4)).sqrt (by positivity)).const_mul 2)
  rw [hder.deriv]
  ring

end BondOrderChargeTransferAndBond
